# Gauge invariance and origin dependence of the string determinant in Berry-phase polarization

## One k-point and one band

Take one k-point and one occupied band, and let the vector $u$ represent the cell-periodic part of its Bloch function. To close the path across the Brillouin zone, the state is carried to the equivalent point one reciprocal lattice vector $b$ away by a matrix $G$, which in real space is multiplication by $e^{-ib\cdot r}$. The only overlap is the number $z=u^\dagger G u$.

Replacing $u$ by $u e^{i\varphi}$ changes nothing, since $e^{-i\varphi}$ and $e^{i\varphi}$ cancel. Displacing the crystal by $d$ relative to the origin is different. In a basis that moves with the crystal, the vector $u$ stays the same, but the matrix $G$ becomes $e^{i\alpha}G$ with $\alpha=-b\cdot d$, and $z$ becomes $e^{i\alpha}z$. A proton at $R$, with phase coordinate $\theta=-b\cdot R$, contributes the factor $e^{-i\theta}$. Its coordinate becomes $\theta+\alpha$, so the product $z\,e^{-i\theta}$ keeps its value.

## The string and what is proved about it

Let the string have k-points $0,\dots,N$, with $N\ge 0$, and $m$ occupied bands. The matrix $U_j$ holds the cell-periodic parts of the occupied states at point $j$, with rows for basis functions and columns for bands. Define

$$M_j=U_j^\dagger U_{j+1}\ (0\le j<N),\qquad C=U_N^\dagger G U_0,$$
$$D=\Big(\prod_{j<N}\det M_j\Big)\det C,\qquad L=M_0\cdots M_{N-1}C.$$

In Lean, `stringDet G U N` is $D$ and `wilsonLoop G U N` is $L$. The index types `ι`, `β` and `κ` label basis functions, bands and nuclei, and `Fintype.card β` is $m$. The theorems state:

- $D=\det L$.
- $D$ is unchanged under $U_j\to U_jW_j$ with unitary $W_j$.
- $G\to e^{i\alpha}G$ multiplies $D$ by $e^{im\alpha}$. If $D\ne0$, its phase shifts by $m\alpha$ modulo $2\pi$, which is what equality in `Real.Angle` means.
- With nuclei of integer charge $Z_a$ at phase coordinates $\theta_a$, let $F=D\,e^{-i\sum_a Z_a\theta_a}$, which is `cellFactor`. If $D\neq0$, then $F$ is independent of the origin exactly when $\sum_a Z_a=m$.

The last condition is charge neutrality when each band holds one electron. A spin-degenerate band therefore enters as two columns, one for each spin, in a basis that includes spin; repeating the same column would give $D=0$. With pseudopotentials, $Z_a$ is the charge of the ionic core and $m$ counts only the bands treated explicitly. The docstrings call $F$ a phase factor, but its modulus is $|D|$; only its argument is the phase of the cell. The phase is taken as $+\arg D$; the convention $-\operatorname{Im}\ln D$ reverses the sign of its shift.

The condition $D\ne0$ means that every link is invertible: no occupied combination at one point is orthogonal to the whole occupied space at the next. The columns of $U_j$ need not be orthonormal and $G$ need not be unitary, but the overlaps presuppose an orthonormal basis for the cell-periodic parts that is the same at every k-point. The model is one string in a finite basis; the average over strings, the continuum limit and the conversion to a polarization in physical units are not treated.

For a mean-field insulator on a finite k-mesh, the result means that eigenvectors from separate diagonalisations can enter the string without aligning their phases, while the electronic phase alone still depends on the origin.

## Rotations cancel, the origin phase remains

Since the determinant is multiplicative on square matrices, $\det L=\prod_{j<N}\det M_j\cdot\det C=D$.

Under $U_j\to U_jW_j$ the links become

$$M_j\to W_j^\dagger M_jW_{j+1},\qquad C\to W_N^\dagger C W_0.$$

In the ordered product each inner pair $W_jW_j^\dagger$, with $1\le j\le N$, equals the identity; for $N=0$ there is no such pair and $L=C$. Hence $L\to W_0^\dagger L W_0$, and

$$\det(W_0^\dagger L W_0)=\det(W_0^\dagger W_0)\det L=\det L.$$

A mistake is easily made at the closing link. The state there is $GU_0$, so it must rotate with the same $W_0$ as the first point. An independent rotation $W_{N+1}$ would multiply $D$ by $\det W_{N+1}/\det W_0$.

For the origin shift, only $C$ contains $G$. It is an $m\times m$ matrix, so

$$\det(e^{i\alpha}C)=e^{im\alpha}\det C,\qquad D\to e^{im\alpha}D.$$

For $D\neq0$, taking arguments adds $m\alpha$ modulo $2\pi$.

## Neutrality from a sign flip

Write $Q=\sum_a Z_a$. Shifting electrons and nuclei together gives

$$F\to e^{im\alpha}D\,e^{-i\sum_a Z_a(\theta_a+\alpha)}=e^{i(m-Q)\alpha}F.$$

If $Q=m$, the prefactor is 1 for every $\alpha$. If $Q\ne m$, choose $\alpha=\pi/(m-Q)$. Origin independence would then require $-F=F$, hence $F=0$, which contradicts $D\neq0$.

Without $D\ne0$ this equivalence fails. Take one k-point, one band, no nuclei, and

$$u=\begin{pmatrix}1\\0\end{pmatrix},\qquad G=\begin{pmatrix}0&1\\1&0\end{pmatrix}.$$

Then $D=u^\dagger Gu=0$, so $F=0$ for every origin, although $Q=0$ and $m=1$.

## The Lean file

```lean
import Mathlib

open Matrix Finset

namespace PolarizationString

noncomputable section

variable {ι β κ : Type*} [Fintype ι] [Fintype β] [DecidableEq β] [Fintype κ]

/-- Overlap matrix `U_j† U_{j+1}` of the occupied states at neighbouring k-points. -/
def overlap (U : ℕ → Matrix ι β ℂ) (j : ℕ) : Matrix β β ℂ :=
  (U j)ᴴ * U (j + 1)

/-- Closing overlap `U_N† (G U_0)` between the last k-point and the image of the first
one under the closure matrix `G`. -/
def closingOverlap (G : Matrix ι ι ℂ) (U : ℕ → Matrix ι β ℂ) (N : ℕ) : Matrix β β ℂ :=
  (U N)ᴴ * (G * U 0)

/-- Ordered product of the first `k` overlap matrices along the string. -/
def openProduct (U : ℕ → Matrix ι β ℂ) : ℕ → Matrix β β ℂ
  | 0 => 1
  | k + 1 => openProduct U k * overlap U k

/-- Discrete Wilson loop of the string with k-points `0, …, N`: the ordered product of all
overlaps, the closing one included. -/
def wilsonLoop (G : Matrix ι ι ℂ) (U : ℕ → Matrix ι β ℂ) (N : ℕ) : Matrix β β ℂ :=
  openProduct U N * closingOverlap G U N

/-- String determinant: the product of the determinants of all overlaps of the string with
k-points `0, …, N`, the closing one included. -/
def stringDet (G : Matrix ι ι ℂ) (U : ℕ → Matrix ι β ℂ) (N : ℕ) : ℂ :=
  (∏ j ∈ range N, (overlap U j).det) * (closingOverlap G U N).det

/-- Phase factor of the whole cell: the string determinant of the electrons times the factor
`exp(-i ∑ Z_a θ_a)` of nuclei with charges `Z_a` at phase coordinates `θ_a`. -/
def cellFactor (G : Matrix ι ι ℂ) (U : ℕ → Matrix ι β ℂ) (N : ℕ)
    (Z : κ → ℤ) (θ : κ → ℝ) : ℂ :=
  stringDet G U N * Complex.exp (((-(∑ a, (Z a : ℝ) * θ a) : ℝ) : ℂ) * Complex.I)

/-- The string determinant is the determinant of the Wilson loop. -/
theorem stringDet_eq_det_wilsonLoop (G : Matrix ι ι ℂ) (U : ℕ → Matrix ι β ℂ) (N : ℕ) :
    stringDet G U N = (wilsonLoop G U N).det := by
  have h : ∀ k, (openProduct U k).det = ∏ j ∈ range k, (overlap U j).det := by
    intro k
    induction k with
    | zero => simp [openProduct]
    | succ k ih => rw [openProduct, Matrix.det_mul, ih, prod_range_succ]
  rw [stringDet, wilsonLoop, Matrix.det_mul, h]

/-- Under a unitary rotation of the bands at each k-point, the open product of overlaps
changes only by the rotations at its two ends. -/
theorem openProduct_gauge (U : ℕ → Matrix ι β ℂ) (W : ℕ → Matrix β β ℂ)
    (hW : ∀ j, W j ∈ Matrix.unitaryGroup β ℂ) (k : ℕ) :
    openProduct (fun j => U j * W j) k = (W 0)ᴴ * openProduct U k * W k := by
  have h : ∀ j, W j * (W j)ᴴ = 1 := fun j => Matrix.mem_unitaryGroup_iff.mp (hW j)
  have h' : (W 0)ᴴ * W 0 = 1 := Matrix.mem_unitaryGroup_iff'.mp (hW 0)
  induction k with
  | zero => simp only [openProduct, Matrix.mul_one, h']
  | succ k ih =>
    simp only [openProduct, ih, overlap, Matrix.conjTranspose_mul]
    -- the two rotations at the inner k-point meet and cancel
    calc _ = (W 0)ᴴ * openProduct U k * (W k * (W k)ᴴ) * ((U k)ᴴ * U (k + 1)) * W (k + 1) := by
          simp only [Matrix.mul_assoc]
      _ = _ := by
          rw [h k]
          simp only [Matrix.mul_one, Matrix.mul_assoc]

/-- Under unitary band rotations the Wilson loop, closed with `G`, is conjugated by the
rotation at the first k-point. -/
theorem wilsonLoop_gauge (G : Matrix ι ι ℂ) (U : ℕ → Matrix ι β ℂ) (W : ℕ → Matrix β β ℂ)
    (hW : ∀ j, W j ∈ Matrix.unitaryGroup β ℂ) (N : ℕ) :
    wilsonLoop G (fun j => U j * W j) N = (W 0)ᴴ * wilsonLoop G U N * W 0 := by
  have h : W N * (W N)ᴴ = 1 := Matrix.mem_unitaryGroup_iff.mp (hW N)
  rw [wilsonLoop, openProduct_gauge U W hW N]
  simp only [wilsonLoop, closingOverlap, Matrix.conjTranspose_mul]
  calc _ = (W 0)ᴴ * openProduct U N * (W N * (W N)ᴴ) * ((U N)ᴴ * (G * U 0)) * W 0 := by
        simp only [Matrix.mul_assoc]
    _ = _ := by
        rw [h]
        simp only [Matrix.mul_one, Matrix.mul_assoc]

/-- The string determinant, closed with `G`, is invariant under independent unitary
rotations of the bands at the k-points. -/
theorem stringDet_gauge (G : Matrix ι ι ℂ) (U : ℕ → Matrix ι β ℂ) (W : ℕ → Matrix β β ℂ)
    (hW : ∀ j, W j ∈ Matrix.unitaryGroup β ℂ) (N : ℕ) :
    stringDet G (fun j => U j * W j) N = stringDet G U N := by
  have h' : (W 0)ᴴ * W 0 = 1 := Matrix.mem_unitaryGroup_iff'.mp (hW 0)
  have hd : ((W 0)ᴴ).det * (W 0).det = 1 := by
    rw [← Matrix.det_mul, h', Matrix.det_one]
  rw [stringDet_eq_det_wilsonLoop, stringDet_eq_det_wilsonLoop, wilsonLoop_gauge G U W hW N,
    Matrix.det_mul, Matrix.det_mul]
  linear_combination (wilsonLoop G U N).det * hd

/-- An origin shift `G → exp(iα) G` multiplies the string determinant of `m` bands
by `exp(imα)`. -/
theorem stringDet_origin_shift (G : Matrix ι ι ℂ) (U : ℕ → Matrix ι β ℂ) (N : ℕ) (α : ℝ) :
    stringDet (Complex.exp (α * Complex.I) • G) U N =
      Complex.exp (((Fintype.card β * α : ℝ) : ℂ) * Complex.I) * stringDet G U N := by
  have e : Complex.exp (α * Complex.I) ^ Fintype.card β =
      Complex.exp (((Fintype.card β * α : ℝ) : ℂ) * Complex.I) := by
    rw [← Complex.exp_nat_mul]
    congr 1
    push_cast
    ring
  -- only the closing link contains `G`, and its determinant has degree `m`
  simp only [stringDet, closingOverlap, Matrix.smul_mul, Matrix.mul_smul, Matrix.det_smul, e]
  ring

/-- For a nonzero string determinant, the origin shift changes its phase by `mα`
modulo `2π`. -/
theorem berryPhase_origin_shift (G : Matrix ι ι ℂ) (U : ℕ → Matrix ι β ℂ) (N : ℕ) (α : ℝ)
    (h : stringDet G U N ≠ 0) :
    ((stringDet (Complex.exp (α * Complex.I) • G) U N).arg : Real.Angle) =
      ((stringDet G U N).arg : Real.Angle) + ((Fintype.card β * α : ℝ) : Real.Angle) := by
  -- the argument of `exp(iθ)` is `θ` modulo `2π`
  have e : ∀ t : ℝ, ((Complex.exp (t * Complex.I)).arg : Real.Angle) = (t : Real.Angle) := by
    intro t
    rw [Complex.arg_exp_mul_I]
    exact Real.Angle.coe_toIocMod _ _
  rw [stringDet_origin_shift, Complex.arg_mul_coe_angle (Complex.exp_ne_zero _) h, e, add_comm]

/-- When the origin shift acts on electrons and nuclei together, the phase factor of the cell
is multiplied by `exp(i(m - ∑ Z_a)α)`. -/
theorem cellFactor_origin_shift (G : Matrix ι ι ℂ) (U : ℕ → Matrix ι β ℂ) (N : ℕ)
    (Z : κ → ℤ) (θ : κ → ℝ) (α : ℝ) :
    cellFactor (Complex.exp (α * Complex.I) • G) U N Z (fun a => θ a + α) =
      Complex.exp (((((Fintype.card β : ℝ) - ∑ a, (Z a : ℝ)) * α : ℝ) : ℂ) * Complex.I) *
        cellFactor G U N Z θ := by
  have hs : ∑ a, (Z a : ℝ) * (θ a + α) = ∑ a, (Z a : ℝ) * θ a + (∑ a, (Z a : ℝ)) * α := by
    simp only [mul_add, sum_add_distrib, sum_mul]
  simp only [cellFactor]
  rw [stringDet_origin_shift, hs, mul_right_comm, ← Complex.exp_add, mul_left_comm,
    ← Complex.exp_add, mul_comm]
  congr 2
  push_cast
  ring

/-- For a nonzero string determinant, the phase factor of the cell is independent of the
origin exactly when the nuclear charge equals the number of occupied bands. -/
theorem cellFactor_origin_independent_iff (G : Matrix ι ι ℂ) (U : ℕ → Matrix ι β ℂ) (N : ℕ)
    (Z : κ → ℤ) (θ : κ → ℝ) (h : stringDet G U N ≠ 0) :
    (∀ α : ℝ, cellFactor (Complex.exp (α * Complex.I) • G) U N Z (fun a => θ a + α) =
      cellFactor G U N Z θ) ↔ ∑ a, Z a = (Fintype.card β : ℤ) := by
  constructor
  · intro hα
    by_contra hne
    have hk : (Fintype.card β : ℝ) - ∑ a, (Z a : ℝ) ≠ 0 := by
      intro h0
      apply hne
      have h1 : ((∑ a, Z a : ℤ) : ℝ) = ((Fintype.card β : ℤ) : ℝ) := by
        push_cast
        linarith
      exact Int.cast_injective h1
    have e : ∀ k : ℝ, k ≠ 0 → k * (Real.pi / k) = Real.pi := fun k hk => by field_simp
    -- for a charged cell this shift reverses the sign of the factor
    have h1 := hα (Real.pi / ((Fintype.card β : ℝ) - ∑ a, (Z a : ℝ)))
    rw [cellFactor_origin_shift, e _ hk, Complex.exp_pi_mul_I] at h1
    have hc : cellFactor G U N Z θ ≠ 0 := mul_ne_zero h (Complex.exp_ne_zero _)
    apply hc
    linear_combination (-1 / 2 : ℂ) * h1
  · intro hQ α
    have h0 : (Fintype.card β : ℝ) - ∑ a, (Z a : ℝ) = 0 := by
      have h1 : ((∑ a, Z a : ℤ) : ℝ) = ((Fintype.card β : ℤ) : ℝ) := by rw [hQ]
      push_cast at h1
      linarith
    rw [cellFactor_origin_shift, h0, zero_mul, Complex.ofReal_zero, zero_mul,
      Complex.exp_zero, one_mul]

end

end PolarizationString
```

```lean
#print axioms PolarizationString.stringDet_gauge
#print axioms PolarizationString.berryPhase_origin_shift
#print axioms PolarizationString.cellFactor_origin_independent_iff
```

```
'PolarizationString.stringDet_gauge' depends on axioms: [propext, Classical.choice, Quot.sound]
'PolarizationString.berryPhase_origin_shift' depends on axioms: [propext, Classical.choice, Quot.sound]
'PolarizationString.cellFactor_origin_independent_iff' depends on axioms: [propext, Classical.choice, Quot.sound]
```

## How the proof follows the links

`stringDet_eq_det_wilsonLoop` proves by induction that the determinant of `openProduct U k` is the product of the first $k$ link determinants. `Matrix.det_mul` then adds the closing link.

`openProduct_gauge` is the cancellation of the inner rotations, also by induction: the first $k$ links together change to $W_0^\dagger(M_0\cdots M_{k-1})W_k$. In the induction step, the `calc` block regroups the factors until `W k * (W k)ᴴ` stands together and can be replaced by 1. `wilsonLoop_gauge` does the same once more at point $N$. Because `closingOverlap` refers to `U 0`, the closing state automatically receives $W_0$. `stringDet_gauge` takes determinants and uses $\det W_0^\dagger\det W_0=1$.

In `stringDet_origin_shift`, `Matrix.det_smul` produces the power $(e^{i\alpha})^m$, and the auxiliary equation `e` rewrites it as $e^{im\alpha}$. `berryPhase_origin_shift` then applies the rule that arguments of nonzero factors add modulo $2\pi$.

`cellFactor_origin_shift` splits the shifted nuclear sum and combines the exponentials. In `cellFactor_origin_independent_iff`, the forward direction assumes $Q\ne m$ and inserts the shift $\pi/(m-Q)$. The resulting equation `h1` reads $-F=F$, from which `linear_combination` obtains $F=0$. The reverse direction sets $m-Q=0$ in the exponent.
